import Mathlib

/-!
# Energy identities for the density functional of the asymmetric Hubbard dimer

Two electrons occupy two sites with hopping energy t and on-site repulsion U. A normalised singlet has positive amplitudes a1 and a2 for both electrons on site 1 or site 2, and b = √(1 − a1² − a2²) for one on each. With site occupations n₁, n₂, the density imbalance is ρ = (n₁ − n₂)/2 = a1² − a2². Put r = |ρ| and s = (a1 + a2)².

The interaction energy is U(a1² + a2²); the kinetic energy is −2th, where h = √2·b·(a1 + a2). Their sum is

f(s, r) = −2t√(1 − r² − (1 − s)²) + (U/2)(s + r²/s),

whose minimum over r ≤ s ≤ 1 is the density functional. The Kohn–Sham state has s = 1. In the theorems, uu = U/(4t), qq = √(1 − r²), and r > 0.
-/

open Real

namespace EnergyIdentitiesForTheDensityFunctional

/-- The total double occupancy a1² + a2², which is the interaction energy in units of U, equals (s + ρ²/s)/2, where s = (a1 + a2)² and ρ = a1² − a2². -/
theorem double_occupancy_in_terms_of_s_and_density (a1 a2 : ℝ) (ha1 : 0 < a1) (ha2 : 0 < a2) :
    a1 ^ 2 + a2 ^ 2 = ((a1 + a2) ^ 2 + (a1 ^ 2 - a2 ^ 2) ^ 2 / (a1 + a2) ^ 2) / 2 := by
  field_simp
  ring

/-- The square of the hopping factor, h² = 2(1 − a1² − a2²)(a1 + a2)², equals 1 − ρ² − (1 − s)², where s = (a1 + a2)² and ρ = a1² − a2². -/
theorem hopping_factor_squared_in_terms_of_s_and_density (a1 a2 : ℝ) (ha1 : 0 < a1) (ha2 : 0 < a2) :
    2 * (1 - a1 ^ 2 - a2 ^ 2) * (a1 + a2) ^ 2 = 1 - (a1 ^ 2 - a2 ^ 2) ^ 2 - (1 - (a1 + a2) ^ 2) ^ 2 := by
  ring

/-- At s = 1 the energy f/t equals −2·qq + 2·uu·(1 + r²). The two terms are the Kohn–Sham kinetic energy and the Hartree-plus-exchange energy in units of t. -/
theorem energy_at_s_one_eq_kinetic_plus_hartree_exchange (r uu qq : ℝ) (hr : 0 < r) (huu : 0 < uu) (eqq : qq = √(1 - r ^ 2)) :
    (-2) * √(1 - r ^ 2 - (1 - 1) ^ 2) + 2 * uu * (1 + r ^ 2 / 1) = (-2) * qq + 2 * uu * (1 + r ^ 2) := by
  subst eqq
  ring

/-- The interaction energy in units of U, (s + r²/s)/2, equals r + (s − r)²/(2s) for positive r and s. -/
theorem interaction_energy_completed_square (r s : ℝ) (hr : 0 < r) (hs : 0 < s) :
    (s + r ^ 2 / s) / 2 = r + (s - r) ^ 2 / (2 * s) := by
  field_simp
  ring

/-- At the trial value s = r the energy f/t equals 4·uu·r − 2√(2r(1 − r)), that is, f = Ur − 2t√(2r(1 − r)). -/
theorem trial_energy_at_s_eq_r (r uu : ℝ) (hr : 0 < r) (huu : 0 < uu) :
    (-2) * √(1 - r ^ 2 - (1 - r) ^ 2) + 2 * uu * (r + r ^ 2 / r) = 4 * uu * r - 2 * √(2 * r * (1 - r)) := by
  field_simp
  ring

/-- In units of U, the energy Ur minus the Hartree-plus-exchange energy (U/2)(1 + r²) equals −(1 − r)²/2. -/
theorem linear_interaction_minus_hartree_exchange (r : ℝ) (hr : 0 < r) :
    r - (1 + r ^ 2) / 2 = (-(1 - r) ^ 2) / 2 := by
  ring

end EnergyIdentitiesForTheDensityFunctional
